import Mathlib

/-!
# Voltage, current and capacitance of homogeneous rf sheaths

Two plane electrodes, a at x = 0 and b at x = L, each of area ar, enclose a plasma. Electrode a is driven against b with voltage Vs·sin(w·t), where t is time, w the angular frequency and ph = w·t the phase. Ions of charge q form a fixed uniform background of density nn; ep is the vacuum permittivity. Each electrode adjoins an electron-free sheath with a sharp edge; the plasma between is field-free. By Gauss's law, sheath a, of width sa, has field (q·nn/ep)(x − sa) and voltage q·nn·sa²/(2·ep), plasma minus electrode; sheath b is analogous. The applied voltage is the voltage of sheath b minus that of sheath a. Both sheaths have mean width ss. When each edge just touches its electrode once per period, the widths are ss(1 − sin(w·t)) for a and ss(1 + sin(w·t)) for b.
-/

open Real

namespace VoltageCurrentAndCapacitanceOfHomogeneous

/-- If sheath b has width ss + d·sin(ph) and sheath a has width ss − d·sin(ph), with d = ep·Vs/(2·q·nn·ss), then the voltage of sheath b minus that of sheath a equals Vs·sin(ph). -/
theorem sinusoidal_widths_give_applied_voltage (q nn ep ss Vs ph : ℝ) (hq : 0 < q) (hnn : 0 < nn) (hep : 0 < ep) (hss : 0 < ss)
    (hVs : 0 < Vs) :
    q * nn / (2 * ep) * ((ss + ep * Vs / (2 * q * nn * ss) * sin ph) ^ 2 - (ss - ep * Vs / (2 * q * nn * ss) * sin ph) ^ 2) = Vs * sin ph := by
  field_simp
  ring

/-- In sheath a, of width ss(1 − sin(w·t)), the displacement current density, ep times the time derivative of the field, equals q·nn·w·ss·cos(w·t), independent of x. -/
theorem displacement_current_density_sheath_a (x t w q nn ep ss : ℝ) (hx : 0 < x) (ht : 0 < t) (hw : 0 < w) (hq : 0 < q) (hnn : 0 < nn)
    (hep : 0 < ep) (hss : 0 < ss) :
    ep * deriv (fun t ↦ q * nn / ep * (x - ss * (1 - sin (w * t)))) t = q * nn * w * ss * cos (w * t) := by
  have hder : HasDerivAt (fun t ↦ q * nn / ep * (x - ss * (1 - sin (w * t)))) _ t :=
    (((((hasDerivAt_id' _).const_mul w).sin.const_sub 1).const_mul ss).const_sub x).const_mul (q * nn / ep)
  rw [hder.deriv]
  field_simp

/-- In sheath b, where the field is (q·nn/ep)(x − L + ss(1 + sin(w·t))), the displacement current density equals q·nn·w·ss·cos(w·t), independent of x. -/
theorem displacement_current_density_sheath_b (x t w q nn ep ss L : ℝ) (hx : 0 < x) (ht : 0 < t) (hw : 0 < w) (hq : 0 < q)
    (hnn : 0 < nn) (hep : 0 < ep) (hss : 0 < ss) (hL : 0 < L) :
    ep * deriv (fun t ↦ q * nn / ep * (x - L + ss * (1 + sin (w * t)))) t = q * nn * w * ss * cos (w * t) := by
  have hder : HasDerivAt (fun t ↦ q * nn / ep * (x - L + ss * (1 + sin (w * t)))) _ t :=
    (((((hasDerivAt_id' _).const_mul w).sin.const_add 1).const_mul ss).const_add (x - L)).const_mul (q * nn / ep)
  rw [hder.deriv]
  field_simp

/-- The differential capacitance of a sheath of width sa, taken as the derivative of its charge q·nn·ar·sa divided by the derivative of its voltage, both with respect to sa, equals ep·ar/sa. -/
theorem sheath_differential_capacitance (q nn ep sa ar : ℝ) (hq : 0 < q) (hnn : 0 < nn) (hep : 0 < ep) (hsa : 0 < sa)
    (har : 0 < ar) (hne : deriv (fun sa ↦ q * nn * sa ^ 2 / (2 * ep)) sa ≠ 0) :
    deriv (fun sa ↦ q * nn * ar * sa) sa / deriv (fun sa ↦ q * nn * sa ^ 2 / (2 * ep)) sa = ep * ar / sa := by
  have hder1 : HasDerivAt (fun sa ↦ q * nn * ar * sa) _ sa :=
    (hasDerivAt_id' _).const_mul (q * nn * ar)
  have hder2 : HasDerivAt (fun sa ↦ q * nn * sa ^ 2 / (2 * ep)) _ sa :=
    (((hasDerivAt_id' _).fun_pow 2).const_mul (q * nn)).div_const (2 * ep)
  rw [hder1.deriv, hder2.deriv]
  field_simp
  ring

end VoltageCurrentAndCapacitanceOfHomogeneous
